import Mathlib

/-!
# Sensitivities of dust-grain radius and plasma densities inferred from charging data

A small conducting sphere of radius a in a plasma carries charge −Ze at equilibrium potential −V relative to the plasma. Collisionless Maxwellian electrons and singly charged positive ions stick on impact, with orbital-motion-limited currents; electron emission and negative-ion current are neglected. The radius a, the ion density nᵢ and the density ratio nₑ/nᵢ are inferred from V, Z and the charge relaxation rate ν.

Here z1 = eV/(k_B Tₑ), t = Tᵢ/Tₑ, q = Ze²/(4πε₀k_B Tₑ), which is a length, and w = νε₀√(2πmᵢk_B Tᵢ)/e², with ion mass mᵢ and electron and ion temperatures Tₑ and Tᵢ. Thus a = q/z1 and nᵢ = w·z1/(q(1 + z1 + t)), while nₑ/nᵢ = √(mₑt/mᵢ)·(1 + z1/t)·exp(z1), with electron mass mₑ. The logarithmic sensitivity of f to x is x·d(ln f)/dx, with the other variables held fixed.
-/

open Real

namespace SensitivitiesOfDustGrainRadiusAnd

/-- The logarithmic sensitivity of the inferred grain radius q/z1 to the reduced potential z1 is −1. -/
theorem radius_log_sensitivity_to_potential (z1 q : ℝ) (hz1 : 0 < z1) (hq : 0 < q) :
    z1 * deriv (fun z1 ↦ log (q / z1)) z1 = -1 := by
  have hder : HasDerivAt (fun z1 ↦ log (q / z1)) _ z1 :=
    ((hasDerivAt_const _ q).fun_div (hasDerivAt_id' _) (by positivity)).log (by positivity)
  rw [hder.deriv]
  field_simp
  ring

/-- The logarithmic sensitivity of the inferred ion density to the scaled grain charge q is −1. -/
theorem ion_density_log_sensitivity_to_charge (z1 t w q : ℝ) (hz1 : 0 < z1) (ht : 0 < t) (hw : 0 < w) (hq : 0 < q) :
    q * deriv (fun q ↦ log (w * z1 / (q * (1 + z1 + t)))) q = -1 := by
  have hder : HasDerivAt (fun q ↦ log (w * z1 / (q * (1 + z1 + t)))) _ q :=
    ((hasDerivAt_const _ (w * z1)).fun_div ((hasDerivAt_id' _).mul_const (1 + z1 + t)) (by positivity)).log (by positivity)
  rw [hder.deriv]
  field_simp
  ring

/-- The logarithmic sensitivity of the inferred ion density to the reduced potential z1 is (1 + t)/(1 + z1 + t). -/
theorem ion_density_log_sensitivity_to_potential (z1 t w q : ℝ) (hz1 : 0 < z1) (ht : 0 < t) (hw : 0 < w) (hq : 0 < q) :
    z1 * deriv (fun z1 ↦ log (w * z1 / (q * (1 + z1 + t)))) z1 = (1 + t) / (1 + z1 + t) := by
  have hder : HasDerivAt (fun z1 ↦ log (w * z1 / (q * (1 + z1 + t)))) _ z1 :=
    (((hasDerivAt_id' _).const_mul w).fun_div ((((hasDerivAt_id' _).const_add 1).add_const t).const_mul q) (by positivity)).log (by positivity)
  rw [hder.deriv]
  field_simp
  ring

/-- The potential-dependent factor (1 + z1/t)·exp(z1) of the electron-to-ion density ratio has logarithmic sensitivity z1(1 + z1 + t)/(z1 + t) to the reduced potential z1. -/
theorem density_ratio_log_sensitivity_to_potential (z1 t : ℝ) (hz1 : 0 < z1) (ht : 0 < t) :
    z1 * deriv (fun z1 ↦ log ((1 + z1 / t) * exp z1)) z1 = z1 * (1 + z1 + t) / (z1 + t) := by
  have hder : HasDerivAt (fun z1 ↦ log ((1 + z1 / t) * exp z1)) _ z1 :=
    ((((hasDerivAt_id' _).div_const t).const_add 1).fun_mul (hasDerivAt_id' _).exp).log (by positivity)
  rw [hder.deriv]
  field_simp
  ring

end SensitivitiesOfDustGrainRadiusAnd
